import Mathlib

/-!
# Static COHSEX self-energy and band depth of the electron gas

A homogeneous, spin-unpolarised electron gas at zero temperature is treated in Hartree atomic units. The dynamic screened interaction W has poles at frequencies Om, each with factor 2·Om/(w² − Om²), where w = ω − εₙ is the frequency minus an orbital energy. The GW self-energy has an exchange term, −W over occupied orbitals, and a term with factors 1/(w − Om) over all orbitals. COHSEX sets w = 0, giving screened exchange and Coulomb hole.

With static interaction 4π/(q² + kap²), kap being the screening wave number and kf the Fermi wave number, the Coulomb hole is −kap/2. SEX0 is the screened exchange at k = 0. For the band E(k) = k²/2 + Σ(k), with Σ the self-energy, Dfull = −E(0) is the depth of its bottom. With x = kap/kf, gx is g(x) = Dfull/kf and gpx is dg/dx. The closed forms of SEX0 and gpx are premises.
-/

open Real

namespace StaticCohsexSelfEnergyAndBand

/-- For an occupied orbital, with w and Om positive and unequal, the factors −2·Om/(w² − Om²) and 1/(w − Om) from the two GW terms add up to the single pole 1/(w + Om). -/
theorem occupied_orbital_pole_factors_combine (w Om : ℝ) (hw : 0 < w) (hOm : 0 < Om) (hne : w ^ 2 - Om ^ 2 ≠ 0) (hne1 : w - Om ≠ 0) :
    (-2) * Om / (w ^ 2 - Om ^ 2) + 1 / (w - Om) = 1 / (w + Om) := by
  field_simp
  ring

/-- At w = 0, the Coulomb-hole factor 1/(w − Om) equals half the factor 2·Om/(w² − Om²) of the same pole in the screened interaction. -/
theorem static_coulomb_hole_factor_is_half_interaction_pole_factor (Om : ℝ) (hOm : 0 < Om) (hne : 0 - Om ≠ 0) (hne1 : 0 ^ 2 - Om ^ 2 ≠ 0) :
    1 / (0 - Om) = 2 * Om / (0 ^ 2 - Om ^ 2) / 2 := by
  field_simp
  ring

/-- The band depth kap/2 − SEX0, made up of the Coulomb hole and the screened exchange at k = 0, equals kf·g(x), where x = kap/kf and g(x) = x/2 + (2/π)[1 − x·arctan(1/x)]. -/
theorem band_depth_eq_fermi_wave_number_mul_g (kf kap SEX0 Dfull : ℝ) (hkf : 0 < kf) (hkap : 0 < kap)
    (eSEX0 : SEX0 = (-2) / π * (kf - kap * arctan (kf / kap)))
    (eDfull : Dfull = kap / 2 - SEX0) :
    Dfull = kf * (kap / kf / 2 + 2 / π * (1 - kap / kf * arctan (1 / (kap / kf)))) := by
  subst eDfull eSEX0
  field_simp
  ring

/-- With the given expressions for g and dg/dx at x > 0, the combination g − x·dg/dx, which is the sensitivity of the band depth to kf at fixed kap, equals 2/[π(1 + x²)]. -/
theorem depth_sensitivity_to_fermi_wave_number_closed_form (x gpx gx : ℝ) (hx : 0 < x)
    (egpx : gpx = 1 / 2 - 2 / π * (arctan (1 / x) - x / (1 + x ^ 2)))
    (egx : gx = x / 2 + 2 / π * (1 - x * arctan (1 / x))) :
    gx - x * gpx = 2 / (π * (1 + x ^ 2)) := by
  subst egx egpx
  field_simp
  ring

end StaticCohsexSelfEnergyAndBand
